import Mathlib

/-!
# Planck's radiation law: mean occupation, a charged oscillator in the radiation, field oscillators and the wavelength spectrum

Radiation fills a periodic cube of volume V in equilibrium at temperature TT. A mode of frequency ν has levels n·hh·ν, and x = hh·ν/(kk·TT). Here hh and kk are Planck's and Boltzmann's constants, cc the speed of light, e0 the vacuum permittivity, lam the wavelength.

The isotropic radiation drives a classical harmonic oscillator with mass m, charge q, frequency nu, angular frequency w0 = 2π·nu and weak radiative energy damping rate p; rho is the radiation energy per volume and frequency at nu. Larmor's formula and the resonance integral π/(2·p·w0²) are taken as given.

For one polarisation of a plane wave with angular frequency w and complex electric amplitude a, ar and ai are the real and imaginary parts of √(e0·V)·a. Real variables Q and P at time t are defined by w·Q + iP = (ar + i·ai)·exp(−i·w·t).
-/

open Real

namespace PlanckSRadiationLawMeanOccupation

/-- For x > 0 and the partition function Z = 1/(1 − exp(−x)) of a mode, the mean quantum number −d(ln Z)/dx equals 1/(exp(x) − 1). -/
theorem mean_quantum_number_from_partition_function (x : ℝ) (hx : 0 < x) (hne : 1 - exp (-x) ≠ 0) (hne1 : exp x - 1 ≠ 0) :
    -deriv (fun x ↦ log (1 / (1 - exp (-x)))) x = 1 / (exp x - 1) := by
  have hder : HasDerivAt (fun x ↦ log (1 / (1 - exp (-x)))) _ x :=
    ((hasDerivAt_const _ 1).fun_div ((hasDerivAt_id' _).fun_neg.exp.const_sub 1) hne).log (by positivity)
  rw [hder.deriv]
  simp only [Real.exp_add, Real.exp_sub, Real.exp_neg]
  field_simp
  ring

/-- The oscillator's mean energy, written as the product of m·w0², q²/(3·e0·m²), rho/(2π) and the resonance integral π/(2·p·w0²), simplifies to q²·rho/(12·e0·m·p). -/
theorem oscillator_energy_in_terms_of_damping_rate (p w0 q m e0 rho : ℝ) (hp : 0 < p) (hw0 : 0 < w0) (hq : 0 < q) (hm : 0 < m)
    (he0 : 0 < e0) (hrho : 0 < rho) :
    m * w0 ^ 2 * q ^ 2 / (3 * e0 * m ^ 2) * rho / (2 * π) * π / (2 * p * w0 ^ 2) = q ^ 2 * rho / (12 * e0 * m * p) := by
  field_simp
  ring

/-- With the Larmor damping rate q²·(2π·nu)²/(6π·e0·m·cc³) inserted for p, the oscillator energy q²·rho/(12·e0·m·p) equals cc³·rho/(8π·nu²), which contains neither the charge nor the mass. -/
theorem charge_and_mass_cancel_from_oscillator_energy (nu cc q m e0 rho : ℝ) (hnu : 0 < nu) (hcc : 0 < cc) (hq : 0 < q) (hm : 0 < m)
    (he0 : 0 < e0) (hrho : 0 < rho) :
    q ^ 2 * rho / (12 * e0 * m * (q ^ 2 * (2 * π * nu) ^ 2 / (6 * π * e0 * m * cc ^ 3))) = cc ^ 3 * rho / (8 * π * nu ^ 2) := by
  field_simp
  ring

/-- For positive t, ar, ai and w, the time derivative of the mode coordinate Q = (ar·cos(w·t) + ai·sin(w·t))/w is the mode momentum P = ai·cos(w·t) − ar·sin(w·t). -/
theorem mode_coordinate_derivative_eq_momentum (t ar ai w : ℝ) (ht : 0 < t) (har : 0 < ar) (hai : 0 < ai) (hw : 0 < w) :
    deriv (fun t ↦ (ar * cos (w * t) + ai * sin (w * t)) / w) t = ai * cos (w * t) - ar * sin (w * t) := by
  have hder : HasDerivAt (fun t ↦ (ar * cos (w * t) + ai * sin (w * t)) / w) _ t :=
    ((((hasDerivAt_id' _).const_mul w).cos.const_mul ar).fun_add (((hasDerivAt_id' _).const_mul w).sin.const_mul ai)).div_const w
  rw [hder.deriv]
  field_simp
  ring

/-- For positive t, ar, ai and w, the time derivative of the mode momentum P = ai·cos(w·t) − ar·sin(w·t) is −w²·Q, where Q = (ar·cos(w·t) + ai·sin(w·t))/w. -/
theorem mode_momentum_derivative_eq_restoring_force (t ar ai w : ℝ) (ht : 0 < t) (har : 0 < ar) (hai : 0 < ai) (hw : 0 < w) :
    deriv (fun t ↦ ai * cos (w * t) - ar * sin (w * t)) t = (-w ^ 2) * (ar * cos (w * t) + ai * sin (w * t)) / w := by
  have hder : HasDerivAt (fun t ↦ ai * cos (w * t) - ar * sin (w * t)) _ t :=
    (((hasDerivAt_id' _).const_mul w).cos.const_mul ai).fun_sub (((hasDerivAt_id' _).const_mul w).sin.const_mul ar)
  rw [hder.deriv]
  field_simp
  ring

/-- Planck's energy density per unit frequency, evaluated at ν = cc/lam and multiplied by −dν/d(lam), equals the energy density per unit wavelength (8π·hh·cc/lam⁵)/(exp(hh·cc/(lam·kk·TT)) − 1). -/
theorem planck_spectrum_from_frequency_to_wavelength (cc hh kk TT lam : ℝ) (hcc : 0 < cc) (hhh : 0 < hh) (hkk : 0 < kk) (hTT : 0 < TT)
    (hlam : 0 < lam) (hne : exp (hh * (cc / lam) / (kk * TT)) - 1 ≠ 0)
    (hne1 : exp (hh * cc / (lam * kk * TT)) - 1 ≠ 0) :
    8 * π * hh * (cc / lam) ^ 3 / cc ^ 3 / (exp (hh * (cc / lam) / (kk * TT)) - 1) * (-deriv (fun lam ↦ cc / lam) lam) = 8 * π * hh * cc / lam ^ 5 / (exp (hh * cc / (lam * kk * TT)) - 1) := by
  have hder : HasDerivAt (fun lam ↦ cc / lam) _ lam :=
    (hasDerivAt_const _ cc).fun_div (hasDerivAt_id' _) (by positivity)
  rw [hder.deriv]
  field_simp
  ring

end PlanckSRadiationLawMeanOccupation
